import Mathlib

/-!
# Maxwell–Wagner charging of a two-layer buffer after a backgating step

Two laterally uniform leaky layers lie in series between a grounded electron gas (above layer 1) and a substrate (below layer 2). They have thicknesses h1, h2, constant absolute permittivities e1, e2 and ohmic conductivities s1, s2. Fields are quasi-static changes from rest, positive downward; charges, capacitances and conductances are per area. At time t = 0 the substrate steps to potential −u, with u > 0. Abbreviations: As = e1·h2 + e2·h1, Bs = s1·h2 + s2·h1, Ds = e2·s1 − e1·s2. Qs is the interface charge, Qf its final value, ts the time constant; fa, fb are the fields in layers 1, 2. ws and ks are layer 1's shares of the summed conductances and capacitances, respectively. Jxs is the current density exceeding the steady value. After bias removal at time tf, Qd is the interface charge, starting from qq.
-/

open Real

namespace MaxwellWagnerChargingOfATwo

/-- For t > 0, the time derivative of the interface charge Qs = Qf·(1 − exp(−t/ts)), with Qf = u·Ds/Bs and ts = As/Bs, equals the conduction current density s1·fa arriving from layer 1 minus s2·fb leaving through layer 2. -/
theorem charging_curve_satisfies_charge_conservation (h1 h2 e1 e2 s1 s2 u t As Bs Ds Qf ts Qs fa fb : ℝ) (hh1 : 0 < h1) (hh2 : 0 < h2)
    (he1 : 0 < e1) (he2 : 0 < e2) (hs1 : 0 < s1) (hs2 : 0 < s2) (hu : 0 < u) (ht : 0 < t)
    (eAs : As = e1 * h2 + e2 * h1) (eBs : Bs = s1 * h2 + s2 * h1)
    (eDs : Ds = e2 * s1 - e1 * s2) (eQf : Qf = u * Ds / Bs) (ets : ts = As / Bs)
    (eQs : Qs = Qf * (1 - exp ((-t) / ts))) (efa : fa = (e2 * u - h2 * Qs) / As)
    (efb : fb = (e1 * u + h1 * Qs) / As) :
    deriv (fun t ↦ u * (e2 * s1 - e1 * s2) / (s1 * h2 + s2 * h1) * (1 - exp ((-t) / ((e1 * h2 + e2 * h1) / (s1 * h2 + s2 * h1))))) t = s1 * fa - s2 * fb := by
  subst efb efa eQs ets eQf eDs eBs eAs
  have hder : HasDerivAt (fun t ↦ u * (e2 * s1 - e1 * s2) / (s1 * h2 + s2 * h1) * (1 - exp ((-t) / ((e1 * h2 + e2 * h1) / (s1 * h2 + s2 * h1))))) _ t :=
    (((hasDerivAt_id' _).fun_neg.div_const ((e1 * h2 + e2 * h1) / (s1 * h2 + s2 * h1))).exp.const_sub 1).const_mul (u * (e2 * s1 - e1 * s2) / (s1 * h2 + s2 * h1))
  rw [hder.deriv]
  field_simp
  ring

/-- The final interface charge equals the steady current density s1·s2·u/Bs times the difference e2/s2 − e1/s1 of the layers' dielectric relaxation times. -/
theorem final_charge_eq_steady_current_times_relaxation_time_difference (h1 h2 e1 e2 s1 s2 u Bs Ds Qf : ℝ) (hh1 : 0 < h1) (hh2 : 0 < h2) (he1 : 0 < e1)
    (he2 : 0 < e2) (hs1 : 0 < s1) (hs2 : 0 < s2) (hu : 0 < u) (eBs : Bs = s1 * h2 + s2 * h1)
    (eDs : Ds = e2 * s1 - e1 * s2) (eQf : Qf = u * Ds / Bs) :
    Qf = s1 * s2 * u / Bs * (e2 / s2 - e1 / s1) := by
  subst eQf eDs eBs
  field_simp

/-- The time constant equals the sum of the layer capacitances, e1/h1 + e2/h2, divided by the sum of the layer conductances, s1/h1 + s2/h2. -/
theorem time_constant_eq_capacitance_sum_div_conductance_sum (h1 h2 e1 e2 s1 s2 As Bs ts : ℝ) (hh1 : 0 < h1) (hh2 : 0 < h2) (he1 : 0 < e1)
    (he2 : 0 < e2) (hs1 : 0 < s1) (hs2 : 0 < s2) (eAs : As = e1 * h2 + e2 * h1)
    (eBs : Bs = s1 * h2 + s2 * h1) (ets : ts = As / Bs) :
    ts = (e1 / h1 + e2 / h2) / (s1 / h1 + s2 / h2) := by
  subst ets eBs eAs
  field_simp

/-- The change −h1·fa of the interface potential equals Qs − (e2/h2)·u divided by the sum of the layer capacitances. -/
theorem interface_potential_in_terms_of_charge_and_capacitances (h1 h2 e1 e2 s1 s2 u t Bs Ds Qf As ts Qs fa : ℝ) (hh1 : 0 < h1) (hh2 : 0 < h2)
    (he1 : 0 < e1) (he2 : 0 < e2) (hs1 : 0 < s1) (hs2 : 0 < s2) (hu : 0 < u) (ht : 0 < t)
    (eBs : Bs = s1 * h2 + s2 * h1) (eDs : Ds = e2 * s1 - e1 * s2) (eQf : Qf = u * Ds / Bs)
    (eAs : As = e1 * h2 + e2 * h1) (ets : ts = As / Bs)
    (eQs : Qs = Qf * (1 - exp ((-t) / ts))) (efa : fa = (e2 * u - h2 * Qs) / As) :
    (-h1) * fa = (Qs - e2 / h2 * u) / (e1 / h1 + e2 / h2) := by
  subst efa eQs ets eAs eQf eDs eBs
  field_simp
  ring

/-- The time constant is the mean of the dielectric relaxation times e1/s1 and e2/s2, weighted by the conductance shares ws and 1 − ws. -/
theorem time_constant_eq_weighted_mean_of_relaxation_times (h1 h2 e1 e2 s1 s2 As Bs ts ws : ℝ) (hh1 : 0 < h1) (hh2 : 0 < h2) (he1 : 0 < e1)
    (he2 : 0 < e2) (hs1 : 0 < s1) (hs2 : 0 < s2) (eAs : As = e1 * h2 + e2 * h1)
    (eBs : Bs = s1 * h2 + s2 * h1) (ets : ts = As / Bs) (ews : ws = s1 * h2 / Bs) :
    ts = ws * e1 / s1 + (1 - ws) * e2 / s2 := by
  subst ews ets eBs eAs
  field_simp
  ring

/-- The final interface charge is the product of the summed layer capacitances, the difference ws − ks between layer 1's conductance share and capacitance share, and the applied drop u. -/
theorem final_charge_eq_capacitance_sum_times_share_difference_times_voltage (h1 h2 e1 e2 s1 s2 u Bs Ds Qf As ks ws : ℝ) (hh1 : 0 < h1) (hh2 : 0 < h2) (he1 : 0 < e1)
    (he2 : 0 < e2) (hs1 : 0 < s1) (hs2 : 0 < s2) (hu : 0 < u) (eBs : Bs = s1 * h2 + s2 * h1)
    (eDs : Ds = e2 * s1 - e1 * s2) (eQf : Qf = u * Ds / Bs) (eAs : As = e1 * h2 + e2 * h1)
    (eks : ks = e1 * h2 / As) (ews : ws = s1 * h2 / Bs) :
    Qf = (e1 / h1 + e2 / h2) * (ws - ks) * u := by
  subst ews eks eAs eQf eDs eBs
  field_simp
  ring

/-- The quantity −e1·fa, which is the elementary charge times the change in sheet density of the electron gas, equals the immediate response −(e1·e2/As)·u through the series capacitance plus the fraction ks of the interface charge. -/
theorem electron_gas_response_splits_into_immediate_and_delayed_parts (h1 h2 e1 e2 s1 s2 u t As Bs Ds Qf ts Qs fa ks : ℝ) (hh1 : 0 < h1) (hh2 : 0 < h2)
    (he1 : 0 < e1) (he2 : 0 < e2) (hs1 : 0 < s1) (hs2 : 0 < s2) (hu : 0 < u) (ht : 0 < t)
    (eAs : As = e1 * h2 + e2 * h1) (eBs : Bs = s1 * h2 + s2 * h1)
    (eDs : Ds = e2 * s1 - e1 * s2) (eQf : Qf = u * Ds / Bs) (ets : ts = As / Bs)
    (eQs : Qs = Qf * (1 - exp ((-t) / ts))) (efa : fa = (e2 * u - h2 * Qs) / As)
    (eks : ks = e1 * h2 / As) :
    (-e1) * fa = (-e1) * e2 * u / As + ks * Qs := by
  subst eks efa eQs ets eQf eDs eBs eAs
  ring

/-- The change −e2·fb of the substrate charge equals the immediate response −(e1·e2/As)·u through the series capacitance minus the fraction 1 − ks of the interface charge. -/
theorem substrate_charge_splits_into_immediate_and_delayed_parts (h1 h2 e1 e2 s1 s2 u t As Bs Ds Qf ts Qs fb ks : ℝ) (hh1 : 0 < h1) (hh2 : 0 < h2)
    (he1 : 0 < e1) (he2 : 0 < e2) (hs1 : 0 < s1) (hs2 : 0 < s2) (hu : 0 < u) (ht : 0 < t)
    (eAs : As = e1 * h2 + e2 * h1) (eBs : Bs = s1 * h2 + s2 * h1)
    (eDs : Ds = e2 * s1 - e1 * s2) (eQf : Qf = u * Ds / Bs) (ets : ts = As / Bs)
    (eQs : Qs = Qf * (1 - exp ((-t) / ts))) (efb : fb = (e1 * u + h1 * Qs) / As)
    (eks : ks = e1 * h2 / As) :
    (-e2) * fb = (-e1) * e2 * u / As - (1 - ks) * Qs := by
  subst eks efb eQs ets eQf eDs eBs eAs
  field_simp
  ring

/-- For t > 0, the conduction plus displacement current density in layer 1 equals the steady value s1·s2·u/Bs plus the excess Jxs = h1·h2·Ds²·u/(As²·Bs)·exp(−t/ts). -/
theorem total_current_in_upper_layer_eq_steady_plus_excess (h1 h2 e1 e2 s1 s2 u t Bs As Ds ts Jxs Qf Qs fa : ℝ) (hh1 : 0 < h1) (hh2 : 0 < h2)
    (he1 : 0 < e1) (he2 : 0 < e2) (hs1 : 0 < s1) (hs2 : 0 < s2) (hu : 0 < u) (ht : 0 < t)
    (eBs : Bs = s1 * h2 + s2 * h1) (eAs : As = e1 * h2 + e2 * h1)
    (eDs : Ds = e2 * s1 - e1 * s2) (ets : ts = As / Bs)
    (eJxs : Jxs = h1 * h2 * Ds ^ 2 * u / (As ^ 2 * Bs) * exp ((-t) / ts))
    (eQf : Qf = u * Ds / Bs) (eQs : Qs = Qf * (1 - exp ((-t) / ts)))
    (efa : fa = (e2 * u - h2 * Qs) / As) :
    s1 * fa + e1 * deriv (fun t ↦ (e2 * u - h2 * (u * (e2 * s1 - e1 * s2) / (s1 * h2 + s2 * h1) * (1 - exp ((-t) / ((e1 * h2 + e2 * h1) / (s1 * h2 + s2 * h1)))))) / (e1 * h2 + e2 * h1)) t = s1 * s2 * u / Bs + Jxs := by
  subst efa eQs eQf eJxs ets eDs eAs eBs
  have hder : HasDerivAt (fun t ↦ (e2 * u - h2 * (u * (e2 * s1 - e1 * s2) / (s1 * h2 + s2 * h1) * (1 - exp ((-t) / ((e1 * h2 + e2 * h1) / (s1 * h2 + s2 * h1)))))) / (e1 * h2 + e2 * h1)) _ t :=
    ((((((hasDerivAt_id' _).fun_neg.div_const ((e1 * h2 + e2 * h1) / (s1 * h2 + s2 * h1))).exp.const_sub 1).const_mul (u * (e2 * s1 - e1 * s2) / (s1 * h2 + s2 * h1))).const_mul h2).const_sub (e2 * u)).div_const (e1 * h2 + e2 * h1)
  rw [hder.deriv]
  field_simp
  ring

/-- For t > 0, the conduction plus displacement current density in layer 2 equals the steady value s1·s2·u/Bs plus the excess Jxs = h1·h2·Ds²·u/(As²·Bs)·exp(−t/ts), the same expression as in layer 1. -/
theorem total_current_in_lower_layer_eq_steady_plus_excess (h1 h2 e1 e2 s1 s2 u t Bs As Ds ts Jxs Qf Qs fb : ℝ) (hh1 : 0 < h1) (hh2 : 0 < h2)
    (he1 : 0 < e1) (he2 : 0 < e2) (hs1 : 0 < s1) (hs2 : 0 < s2) (hu : 0 < u) (ht : 0 < t)
    (eBs : Bs = s1 * h2 + s2 * h1) (eAs : As = e1 * h2 + e2 * h1)
    (eDs : Ds = e2 * s1 - e1 * s2) (ets : ts = As / Bs)
    (eJxs : Jxs = h1 * h2 * Ds ^ 2 * u / (As ^ 2 * Bs) * exp ((-t) / ts))
    (eQf : Qf = u * Ds / Bs) (eQs : Qs = Qf * (1 - exp ((-t) / ts)))
    (efb : fb = (e1 * u + h1 * Qs) / As) :
    s2 * fb + e2 * deriv (fun t ↦ (e1 * u + h1 * (u * (e2 * s1 - e1 * s2) / (s1 * h2 + s2 * h1) * (1 - exp ((-t) / ((e1 * h2 + e2 * h1) / (s1 * h2 + s2 * h1)))))) / (e1 * h2 + e2 * h1)) t = s1 * s2 * u / Bs + Jxs := by
  subst efb eQs eQf eJxs ets eDs eAs eBs
  have hder : HasDerivAt (fun t ↦ (e1 * u + h1 * (u * (e2 * s1 - e1 * s2) / (s1 * h2 + s2 * h1) * (1 - exp ((-t) / ((e1 * h2 + e2 * h1) / (s1 * h2 + s2 * h1)))))) / (e1 * h2 + e2 * h1)) _ t :=
    ((((((hasDerivAt_id' _).fun_neg.div_const ((e1 * h2 + e2 * h1) / (s1 * h2 + s2 * h1))).exp.const_sub 1).const_mul (u * (e2 * s1 - e1 * s2) / (s1 * h2 + s2 * h1))).const_mul h1).const_add (e1 * u)).div_const (e1 * h2 + e2 * h1)
  rw [hder.deriv]
  field_simp
  ring

/-- A positive interface charge decaying as Qd = qq·exp(−(t − tf)/ts), with the charging time constant ts, has a time derivative equal to the conduction current density in layer 1 minus that in layer 2, taken at the zero-bias fields −h2·Qd/As and h1·Qd/As. -/
theorem discharge_curve_satisfies_charge_conservation (h1 h2 e1 e2 s1 s2 qq t tf As Bs ts Qd : ℝ) (hh1 : 0 < h1) (hh2 : 0 < h2) (he1 : 0 < e1)
    (he2 : 0 < e2) (hs1 : 0 < s1) (hs2 : 0 < s2) (hqq : 0 < qq) (ht : 0 < t) (htf : 0 < tf)
    (eAs : As = e1 * h2 + e2 * h1) (eBs : Bs = s1 * h2 + s2 * h1) (ets : ts = As / Bs)
    (eQd : Qd = qq * exp ((-(t - tf)) / ts)) :
    deriv (fun t ↦ qq * exp ((-(t - tf)) / ((e1 * h2 + e2 * h1) / (s1 * h2 + s2 * h1)))) t = (-s1) * h2 * Qd / As - s2 * h1 * Qd / As := by
  subst eQd ets eBs eAs
  have hder : HasDerivAt (fun t ↦ qq * exp ((-(t - tf)) / ((e1 * h2 + e2 * h1) / (s1 * h2 + s2 * h1)))) _ t :=
    (((hasDerivAt_id' _).sub_const tf).fun_neg.div_const ((e1 * h2 + e2 * h1) / (s1 * h2 + s2 * h1))).exp.const_mul qq
  rw [hder.deriv]
  field_simp
  ring

end MaxwellWagnerChargingOfATwo
